import Mathlib

/-!
# Charge sharing among equal capacitors: energy loss and current balance

Equal linear capacitors, each with one plate grounded, store one bit each: the supply voltage for a 1, zero volts for a 0. They are then joined through switches of equal resistance R to a line that has no capacitance, and no charge leaves the group.

In the first theorem noise is neglected: cc is the capacitance of one capacitor, v the supply voltage, n the number of capacitors and m the number storing a 1 (both taken as positive reals). Charge conservation gives the common voltage m·v/n after joining.

In the second theorem there are three capacitors: a1, a2, a3 are their instantaneous voltages, e1, e2, e3 the Johnson noise voltages of their joining switches, and VL the line voltage. The current into the first capacitor is (VL − a1 − e1)/R, and likewise for the others.
-/

open Real

namespace ChargeSharingAmongEqualCapacitorsEnergy

/-- The energy stored in m capacitors at voltage v, minus the energy stored in all n capacitors at the common voltage m·v/n, equals m·(n − m)·cc·v²/(2n). -/
theorem energy_lost_in_charge_sharing (cc v n m : ℝ) (hcc : 0 < cc) (hv : 0 < v) (hn : 0 < n) (hm : 0 < m) :
    m * cc * v ^ 2 / 2 - n * cc * (m * v / n) ^ 2 / 2 = m * (n - m) * cc * v ^ 2 / (2 * n) := by
  field_simp

/-- For three capacitors, if the line voltage is the mean capacitor voltage plus the mean noise voltage of the switches, then the voltages across the three switch resistances, each R times the current into its capacitor, sum to zero. -/
theorem three_switch_resistor_voltages_sum_to_zero (a1 a2 a3 e1 e2 e3 VL : ℝ) (eVL : VL = (a1 + a2 + a3) / 3 + (e1 + e2 + e3) / 3) :
    VL - a1 - e1 + (VL - a2 - e2) + (VL - a3 - e3) = 0 := by
  subst eVL
  ring

end ChargeSharingAmongEqualCapacitorsEnergy
